import Mathlib

/-!
# Order parameter and latent heat of the mean-field Potts transition

In the mean-field q-state Potts model (physically q > 2), each site has z neighbours with coupling J > 0, and W = zJ. State 1 has probability x₁ = (1 + m)/2, which defines m, and the other q − 1 states share the rest equally. The order parameter is ψ = x₁ − x₂.

When all states have the same energy, m jumps on heating from m₀ = (q − 2)/q to −m₀ at the transition temperature T₀. The symbol t0 is the thermal energy kT₀, with k Boltzmann's constant. The value of m₀, the transition condition t0 = W(q − 2)/(2(q − 1) ln(q − 1)) and the latent heat per site t0·m₀·ln(q − 1) are taken as given. In the theorems q is a positive real number, log is the natural logarithm, and the denominators are assumed nonzero.
-/

open Real

namespace OrderParameterAndLatentHeatOf

/-- For m > 0, the difference between the probability (1 + m)/2 of state 1 and the probability (1 − m)/(2(q − 1)) of each other state equals (qm + q − 2)/(2(q − 1)). -/
theorem order_parameter_in_terms_of_m (q m : ℝ) (hq : 0 < q) (hm : 0 < m) (hne : 2 * (q - 1) ≠ 0) :
    (1 + m) / 2 - (1 - m) / (2 * (q - 1)) = (q * m + q - 2) / (2 * (q - 1)) := by
  grind

/-- If t0 = W(q − 2)/(2(q − 1) ln(q − 1)) with W > 0, the latent heat expression t0·((q − 2)/q)·ln(q − 1) equals W(q − 2)²/(2q(q − 1)). -/
theorem latent_heat_for_equivalent_states_in_terms_of_coupling (q W t0 : ℝ) (hq : 0 < q) (hW : 0 < W) (hne : 2 * (q - 1) * log (q - 1) ≠ 0)
    (hne1 : 2 * q * (q - 1) ≠ 0) (et0 : t0 = W * (q - 2) / (2 * (q - 1) * log (q - 1))) :
    t0 * (q - 2) / q * log (q - 1) = W * (q - 2) ^ 2 / (2 * q * (q - 1)) := by
  subst et0
  grind

end OrderParameterAndLatentHeatOf
